import Mathlib

/-!
# Gap loss from truncation in McWeeny density-matrix purification

McWeeny purification builds the occupied-orbital projector by repeatedly mapping each matrix eigenvalue x to 3x² − 2x³. In the variable z = 2x − 1 this map is p(z) = (3z − z³)/2. After the first theorem, z denotes the planned gap, the lower bound on |2x − 1| without truncation. Each truncation has spectral norm at most qz, where q is the threshold factor, so it shifts 2x − 1 by at most u = 2qz. To first order in q, the guaranteed gap is y = z(1 − 2qs), where 2qs is the accumulated relative gap loss. The Davis–Kahan bound on one truncation's rotation of the occupied subspace is qz/(y − qz). For n steps and target subspace error ε, g = ε/(n + 1) is the rotation allowed per truncation. The factor lam is a fraction of the planned gap.
-/

open Real

namespace GapLossFromTruncationInMcweeny

/-- Written in the variable z = 2x − 1, the McWeeny step x ↦ 3x² − 2x³ is z ↦ (3z − z³)/2, stated here for z > 0. -/
theorem mcweeny_step_in_centred_variable (z : ℝ) (hz : 0 < z) :
    2 * (3 * ((1 + z) / 2) ^ 2 - 2 * ((1 + z) / 2) ^ 3) - 1 = (3 * z - z ^ 3) / 2 := by
  ring

/-- The gap z(1 − 2qs), narrowed by 2qz in a truncation and then mapped by p, has derivative −2·p(z)·κ·(s + 1) with respect to q at q = 0, where κ = 3(1 − z²)/(3 − z²). -/
theorem first_order_gap_loss_after_truncation_and_step (z s : ℝ) (hz : 0 < z) (hs : 0 < s) (hne : 3 - z ^ 2 ≠ 0) :
    deriv (fun q ↦ (3 * (z * (1 - 2 * q * s) - 2 * q * z) - (z * (1 - 2 * q * s) - 2 * q * z) ^ 3) / 2) 0 = (-2) * ((3 * z - z ^ 3) / 2) * (3 * (1 - z ^ 2) / (3 - z ^ 2)) * (s + 1) := by
  have hder : HasDerivAt (fun q ↦ (3 * (z * (1 - 2 * q * s) - 2 * q * z) - (z * (1 - 2 * q * s) - 2 * q * z) ^ 3) / 2) _ 0 :=
    ((((((((hasDerivAt_id' _).const_mul 2).mul_const s).const_sub 1).const_mul z).fun_sub (((hasDerivAt_id' _).const_mul 2).mul_const z)).const_mul 3).fun_sub (((((((hasDerivAt_id' _).const_mul 2).mul_const s).const_sub 1).const_mul z).fun_sub (((hasDerivAt_id' _).const_mul 2).mul_const z)).fun_pow 3)).div_const 2
  rw [hder.deriv]
  field_simp
  ring

/-- With the threshold factor q = g/(1 + g), the rotation bound q/(1 − q) for an unnarrowed gap equals g. -/
theorem rotation_bound_without_gap_loss (g : ℝ) (hg : 0 < g) (hne : 1 - g / (1 + g) ≠ 0) :
    g / (1 + g) / (1 - g / (1 + g)) = g := by
  field_simp
  ring

/-- With the threshold factor q = g/(1 + g), the rotation bound q/(1 − 2sq − q) for a gap narrowed by the fraction 2sq equals g/(1 − 2gs), provided the denominators are nonzero. -/
theorem rotation_bound_with_gap_loss (s g : ℝ) (hs : 0 < s) (hg : 0 < g) (hne : 1 - 2 * s * g / (1 + g) - g / (1 + g) ≠ 0)
    (hne1 : 1 - 2 * g * s ≠ 0) :
    g / (1 + g) / (1 - 2 * s * g / (1 + g) - g / (1 + g)) = g / (1 - 2 * g * s) := by
  field_simp
  ring

/-- The McWeeny image of the reduced gap lam·z differs from lam times the image of z by p(lam·z) − lam·p(z) = lam(1 − lam²)z³/2. -/
theorem step_of_scaled_gap_minus_scaled_step (z lam : ℝ) (hz : 0 < z) (hlam : 0 < lam) :
    (3 * lam * z - (lam * z) ^ 3) / 2 - lam * (3 * z - z ^ 3) / 2 = lam * (1 - lam ^ 2) * z ^ 3 / 2 := by
  ring

/-- An eigenvalue with 2x − 1 pushed to 1 + u is mapped by the McWeeny step to p(1 + u) = 1 − (3u² + u³)/2. -/
theorem step_of_overshoot_has_no_linear_term (u : ℝ) (hu : 0 < u) :
    (3 * (1 + u) - (1 + u) ^ 3) / 2 = 1 - (3 * u ^ 2 + u ^ 3) / 2 := by
  ring

/-- For an overshoot u > 0, the McWeeny image p(1 + u) minus 1 − u equals u(2 − 3u − u²)/2. -/
theorem step_of_overshoot_minus_linear_loss (u : ℝ) (hu : 0 < u) :
    (3 * (1 + u) - (1 + u) ^ 3) / 2 - (1 - u) = u * (2 - 3 * u - u ^ 2) / 2 := by
  ring

end GapLossFromTruncationInMcweeny
